import Mathlib

/-!
# Exponential tails of a flat crystallisation front in a phase-field model

A flat front moves along x at constant speed from a crystal (order parameter p = 1) into an amorphous phase (p = 0). The free energy density is (eps²/2)|∇p|² + W p²(1−p)² − g p²(3−2p), where W sets the barrier and g is the free energy per volume released on crystallisation. The dynamics is ∂p/∂t = −M δF/δp, with F the total free energy and M the mobility. The front has the profile p = 1/(1 + exp(z/dl)), with profile length dl, speed vl and z = x − vl·t.

For the tails of a general front, a is the speed divided by M·eps², and z moves with that front. Ahead of it p decays as exp(−lam·z); behind it 1 − p varies as exp(mu·z). With f₀ the free energy density without its gradient term, b is f₀″(p)/eps², taken at p = 0 for lam and at p = 1 for mu.
-/

open Real

namespace ExponentialTailsOfAFlatCrystallisation

/-- For a front with profile length dl and speed vl, the inverse length 1/dl satisfies the characteristic equation of the front equation linearised about the amorphous phase. -/
theorem inv_profile_length_satisfies_amorphous_tail_equation (M g eps W dl vl : ℝ) (hM : 0 < M) (hg : 0 < g) (heps : 0 < eps) (hW : 0 < W)
    (edl : dl = eps / √(2 * W)) (evl : vl = 6 * M * dl * g) :
    1 / dl ^ 2 = vl / (M * eps ^ 2) / dl + (2 * W - 6 * g) / eps ^ 2 := by
  subst evl edl
  field_simp
  rw [Real.sq_sqrt (by positivity)]
  ring

/-- The derivative of the amorphous-side decay rate lam with respect to the scaled speed a, at fixed b, is lam/√(a² + 4b). -/
theorem deriv_amorphous_tail_rate_wrt_scaled_speed (a b lam : ℝ) (ha : 0 < a) (hb : 0 < b) (elam : lam = (a + √(a ^ 2 + 4 * b)) / 2) :
    deriv (fun a ↦ (a + √(a ^ 2 + 4 * b)) / 2) a = lam / √(a ^ 2 + 4 * b) := by
  subst elam
  have hder : HasDerivAt (fun a ↦ (a + √(a ^ 2 + 4 * b)) / 2) _ a :=
    ((hasDerivAt_id' _).fun_add ((((hasDerivAt_id' _).fun_pow 2).add_const (4 * b)).sqrt (by positivity))).div_const 2
  rw [hder.deriv]
  field_simp
  ring

/-- The derivative of the crystal-side rate mu with respect to the scaled speed a, at fixed b, is −mu/√(a² + 4b). -/
theorem deriv_crystal_tail_rate_wrt_scaled_speed (a b mu : ℝ) (ha : 0 < a) (hb : 0 < b) (emu : mu = ((-a) + √(a ^ 2 + 4 * b)) / 2) :
    deriv (fun a ↦ ((-a) + √(a ^ 2 + 4 * b)) / 2) a = (-mu) / √(a ^ 2 + 4 * b) := by
  subst emu
  have hder : HasDerivAt (fun a ↦ ((-a) + √(a ^ 2 + 4 * b)) / 2) _ a :=
    ((hasDerivAt_id' _).fun_neg.fun_add ((((hasDerivAt_id' _).fun_pow 2).add_const (4 * b)).sqrt (by positivity))).div_const 2
  rw [hder.deriv]
  field_simp
  ring

end ExponentialTailsOfAFlatCrystallisation
